import Mathlib

/-!
# Screening factors of the Pollmann–Büttner and Haken electron–hole potentials

An electron and a hole in a polar semiconductor with isotropic parabolic bands each carry a cloud of dispersionless longitudinal optical phonons (Fröhlich coupling). Units have ħ = 1. m1 and m2 are the electron and hole masses, w is the phonon angular frequency, k the phonon wave number and x the electron–hole separation. f1 and f2 are the inverses of the phonon energy plus the recoil energy k²/(2m) of the respective carrier. The polaron radius of a carrier of mass m is 1/√(2mw); q1 and q2 stand for the inverse polaron radii of electron and hole.

The effective potential is −e²/(4πε₀x)·[1/ε_s + G/ε*], with 1/ε* = 1/ε_∞ − 1/ε_s, where ε_∞ and ε_s are the high-frequency and static relative permittivities. The screening factor G is (m2·exp(−q2·x) − m1·exp(−q1·x))/(m2 − m1) for Pollmann–Büttner and (exp(−q1·x) + exp(−q2·x))/2 for Haken.
-/

open Real

namespace ScreeningFactorsOfThePollmannB

/-- For unequal masses, the combination w·f1 + w·f2 − w²·f1·f2 of the electron and hole cloud factors equals the mass-weighted difference (m2·w·f2 − m1·w·f1)/(m2 − m1). -/
theorem cloud_factor_combination_eq_mass_weighted_difference (k w m1 m2 f1 f2 : ℝ) (hk : 0 < k) (hw : 0 < w) (hm1 : 0 < m1) (hm2 : 0 < m2)
    (hne : m2 - m1 ≠ 0) (ef1 : f1 = 1 / (w + k ^ 2 / (2 * m1)))
    (ef2 : f2 = 1 / (w + k ^ 2 / (2 * m2))) :
    w * f1 + w * f2 - w ^ 2 * f1 * f2 = (m2 * w * f2 - m1 * w * f1) / (m2 - m1) := by
  subst ef2 ef1
  field_simp
  ring

/-- The derivative with respect to the carrier mass of the mass times exp(−x/l), where l is the polaron radius belonging to that mass, is exp(−x/l)·(1 − x/(2l)). -/
theorem deriv_mass_mul_exp_neg_separation_over_polaron_radius (w m1 x : ℝ) (hw : 0 < w) (hm1 : 0 < m1) (hx : 0 < x) :
    deriv (fun m1 ↦ m1 * exp ((-x) * √(2 * m1 * w))) m1 = exp ((-x) * √(2 * m1 * w)) * (1 - x * √(2 * m1 * w) / 2) := by
  have hder : HasDerivAt (fun m1 ↦ m1 * exp ((-x) * √(2 * m1 * w))) _ m1 :=
    (hasDerivAt_id' _).fun_mul (((((hasDerivAt_id' _).const_mul 2).mul_const w).sqrt (by positivity)).const_mul (-x)).exp
  rw [hder.deriv]
  grind

/-- For unequal masses, Haken's screening factor minus the Pollmann–Büttner factor equals (m1 + m2)/(2(m2 − m1)) times the difference of the electron and hole exponentials, exp(−q1·x) − exp(−q2·x). -/
theorem haken_factor_sub_pollmann_buttner_factor (m1 m2 x q1 q2 : ℝ) (hm1 : 0 < m1) (hm2 : 0 < m2) (hx : 0 < x) (hq1 : 0 < q1)
    (hq2 : 0 < q2) (hne : m2 - m1 ≠ 0) (hne1 : 2 * (m2 - m1) ≠ 0) :
    (exp ((-q1) * x) + exp ((-q2) * x)) / 2 - (m2 * exp ((-q2) * x) - m1 * exp ((-q1) * x)) / (m2 - m1) = (m1 + m2) / (2 * (m2 - m1)) * (exp ((-q1) * x) - exp ((-q2) * x)) := by
  field_simp
  ring

end ScreeningFactorsOfThePollmannB
